import Mathlib

/-!
# Circular orbits and closest approach in Lennard-Jones scattering

Two structureless molecules scatter classically through the Lennard-Jones potential V(r) = 4·ep·((s/r)¹² − (s/r)⁶). Here r is their separation, ep the well depth, s the separation at which V is zero, and Vp the value V(r). E > 0 is the relative kinetic energy at infinity and b the impact parameter. On a circular orbit, E equals V + r·V′(r)/2.

For a path with closest approach r_m, u = r_m/r, y = (s/r_m)⁶ and q = 4·ep·y/E. The radial function is F = 1 − V/E − b²/r². Its vanishing at r_m gives b² = r_m²·(1 + q(1 − y)). Gf is the polynomial 1 − q·u²(1 + u²) + q·y·u²(1 + u² + u⁴ + u⁶ + u⁸).
-/

open Real

namespace CircularOrbitsAndClosestApproachIn

/-- For the Lennard-Jones potential, the sum V + r·V′(r)/2 equals 4·ep·(2x − 5x²), where x = (s/r)⁶. -/
theorem lennard_jones_potential_add_half_r_mul_slope (r s ep Vp : ℝ) (hr : 0 < r) (hs : 0 < s) (hep : 0 < ep)
    (eVp : Vp = 4 * ep * ((s / r) ^ 12 - (s / r) ^ 6)) :
    Vp + r * deriv (fun r ↦ 4 * ep * ((s / r) ^ 12 - (s / r) ^ 6)) r / 2 = 4 * ep * (2 * (s / r) ^ 6 - 5 * (s / r) ^ 12) := by
  subst eVp
  have hder : HasDerivAt (fun r ↦ 4 * ep * ((s / r) ^ 12 - (s / r) ^ 6)) _ r :=
    ((((hasDerivAt_const _ s).fun_div (hasDerivAt_id' _) (by positivity)).fun_pow 12).fun_sub (((hasDerivAt_const _ s).fun_div (hasDerivAt_id' _) (by positivity)).fun_pow 6)).const_mul (4 * ep)
  rw [hder.deriv]
  grind

/-- The radial function F, written in terms of u, y and q, is the product of 1 − u² and the polynomial Gf. -/
theorem radial_function_factors_at_closest_approach (y q u Gf : ℝ) (hy : 0 < y) (hq : 0 < q) (hu : 0 < u)
    (eGf : Gf = 1 - q * u ^ 2 * (1 + u ^ 2) + q * y * u ^ 2 * (1 + u ^ 2 + u ^ 4 + u ^ 6 + u ^ 8)) :
    1 - q * (y * u ^ 12 - u ^ 6) - (1 + q * (1 - y)) * u ^ 2 = (1 - u ^ 2) * Gf := by
  subst eGf
  ring

end CircularOrbitsAndClosestApproachIn
